import Mathlib

/-!
# Counting data and unknowns in multi-sample ellipsometry

Homogeneous films of one absorbing resist, with unknown thicknesses, lie on a known substrate. They share one unknown complex index N at each wavelength, with no dispersion law. Ellipsometry at one angle θ gives one complex ratio ρ = r_p/r_s, two real data, per film and wavelength. nf is the number of films and nw the number of wavelengths.

For one film and wavelength λ, ap and aq are the p and s Fresnel coefficients of the upper interface, bp and bq those of the lower. Xs is the factor X = exp(4πiqd/λ), with thickness d and q = √(N² − sin²θ). ro is the measured ρ, rhos the Airy-formula value, dens its denominator, and Qs the quadratic in X obtained by clearing that denominator. All variables are real in the theorems, with nf, nw, ap, aq, bp, bq, Xs and ro positive; physically the optical quantities are complex.
-/

open Real

namespace CountingDataAndUnknownsInMulti

/-- The 2·nf·nw real data minus the 2·nw + nf real unknowns (two optical constants per wavelength, one thickness per film) equal (nf − 1)(2·nw − 1) − 1. -/
theorem data_surplus_factored (nf nw : ℝ) (hnf : 0 < nf) (hnw : 0 < nw) :
    2 * nf * nw - (2 * nw + nf) = (nf - 1) * (2 * nw - 1) - 1 := by
  ring

/-- For one film, the number of data minus the number of unknowns is −1, whatever the number of wavelengths. -/
theorem one_film_has_one_more_unknown_than_data (nw : ℝ) (hnw : 0 < nw) :
    2 * 1 * nw - (2 * nw + 1) = -1 := by
  ring

/-- For two films, the number of data minus the number of unknowns is 2·nw − 2. -/
theorem two_film_data_surplus (nw : ℝ) (hnw : 0 < nw) :
    2 * 2 * nw - (2 * nw + 2) = 2 * nw - 2 := by
  ring

/-- For positive real Fresnel coefficients, Xs and ro, the measured ratio minus the Airy-formula ratio, multiplied by the Airy denominator, equals the quadratic Qs in Xs. -/
theorem airy_residual_times_denominator_eq_quadratic (ap bp aq bq Xs ro Qs dens rhos : ℝ) (hap : 0 < ap) (hbp : 0 < bp) (haq : 0 < aq)
    (hbq : 0 < bq) (hXs : 0 < Xs) (hro : 0 < ro)
    (eQs : Qs = bp * bq * (ro * ap - aq) * Xs ^ 2 + (ro * (bq + ap * aq * bp) - (bp + ap * aq * bq)) * Xs + ro * aq - ap)
    (edens : dens = (1 + ap * bp * Xs) * (aq + bq * Xs))
    (erhos : rhos = (ap + bp * Xs) * (1 + aq * bq * Xs) / dens) :
    (ro - rhos) * dens = Qs := by
  subst erhos edens eQs
  field_simp
  ring

/-- With the thicknesses eliminated, count nw conditions per film that its thickness is real and nw − 1 that it is the same at all wavelengths. These conditions minus the 2·nw unknown optical constants equal the original surplus of data, 2·nf·nw − (2·nw + nf). -/
theorem surplus_unchanged_by_eliminating_thicknesses (nf nw : ℝ) (hnf : 0 < nf) (hnw : 0 < nw) :
    nf * (nw + nw - 1) - 2 * nw = 2 * nf * nw - (2 * nw + nf) := by
  ring

end CountingDataAndUnknownsInMulti
